import Mathlib

/-!
# Tunnelling and charging in a granular metal

Electrons tunnel between metal grains in an insulator along parallel paths. Within a path, all grains have the same diameter and all gaps the same width s. The ratio a of gap to diameter is the same for all paths, so the diameter is s/a. Creating a distant pair of oppositely charged grains costs an energy proportional to 4s/(d(d + 2s)), with d the diameter; each grain is modelled with a concentric conducting shell at distance s.

A path contributes to the conductivity in proportion to exp(−(2qs + w/(2bs))). Here q is the decay rate of the wave amplitude in the barrier, w the gap times the pair energy, b the thermal energy k_B·T, and smx the gap with the largest contribution.

For magnetic grains, the conductivity is proportional to 1 + P²m², with P the spin polarisation at the Fermi level and m the mean direction cosine of the moments along the field, zero without field.
-/

open Real

namespace TunnellingAndChargingInAGranular

/-- The gap times the geometric factor of the pair energy equals 4a²/(1 + 2a), which depends only on the ratio a of gap to grain diameter. -/
theorem gap_mul_charging_factor_eq_of_ratio (s a : ℝ) (hs : 0 < s) (ha : 0 < a) :
    s * (4 * s / (s / a * (s / a + 2 * s))) = 4 * a ^ 2 / (1 + 2 * a) := by
  field_simp

/-- At the gap smx = √(qw/b)/(2q), the tunnelling term and the charging term add up to 2√(qw/b). -/
theorem path_exponent_at_best_gap (q b w smx : ℝ) (hq : 0 < q) (hb : 0 < b) (hw : 0 < w)
    (esmx : smx = √(q * w / b) / (2 * q)) :
    2 * q * smx + w / (2 * b * smx) = 2 * √(q * w / b) := by
  subst esmx
  grind

/-- If the field divides the resistivity by 1 + P²m², the fractional drop in resistivity is P²m²/(1 + P²m²). -/
theorem fractional_resistivity_drop (P m : ℝ) (hP : 0 < P) (hm : 0 < m) :
    1 - 1 / (1 + P ^ 2 * m ^ 2) = P ^ 2 * m ^ 2 / (1 + P ^ 2 * m ^ 2) := by
  field_simp
  ring

end TunnellingAndChargingInAGranular
